import Mathlib

/-!
# Screening, barrier shape and tunnelling exponent in a ferroelectric tunnel junction

A ferroelectric film of thickness d and relative permittivity eF lies between two linearly screening electrodes in short circuit. Its polarisation, of magnitude P, points towards electrode 2. Vacuum levels align at both interfaces. W1 and W2 are the electrode work functions, l1 and l2 the electrode screening lengths, each divided by that electrode's relative permittivity, and b = eF·(l1 + l2). e0 is the vacuum permittivity and q the elementary charge. The charge per area on electrode 1 is sS for equal work functions, sg in general, and sg0 at zero polarisation.

For tunnelling, the WKB exponent is taken for a flat barrier at the mean height. Ub is the mean barrier height above the Fermi level at zero polarisation, a the size of its shift by the polarisation, mb the effective mass in the film and hb the reduced Planck constant.
-/

open Real

namespace ScreeningBarrierShapeAndTunnellingExponent

/-- For equal work functions, with the screening charge sS = P·d/(d + eF·(l1 + l2)), the field in the film (sS − P)/(e0·eF) equals −P·(l1 + l2)/(e0·(d + eF·(l1 + l2))). -/
theorem film_field_of_screened_polarisation (P d eF e0 l1 l2 sS : ℝ) (hP : 0 < P) (hd : 0 < d) (heF : 0 < eF) (he0 : 0 < e0)
    (hl1 : 0 < l1) (hl2 : 0 < l2) (esS : sS = P * d / (d + eF * (l1 + l2))) :
    (sS - P) / (e0 * eF) = (-P) * (l1 + l2) / (e0 * (d + eF * (l1 + l2))) := by
  subst esS
  field_simp
  ring

/-- The difference between the WKB exponents of flat barriers of heights Ub + a and Ub − a has the derivative 2·d·√(2·mb·Ub)/(hb·Ub) with respect to a at a = 0. -/
theorem deriv_wkb_exponent_difference_at_zero_shift (d mb Ub hb : ℝ) (hd : 0 < d) (hmb : 0 < mb) (hUb : 0 < Ub) (hhb : 0 < hb) :
    deriv (fun a ↦ 2 * d * (√(2 * mb * (Ub + a)) - √(2 * mb * (Ub - a))) / hb) 0 = 2 * d * √(2 * mb * Ub) / (hb * Ub) := by
  have hder : HasDerivAt (fun a ↦ 2 * d * (√(2 * mb * (Ub + a)) - √(2 * mb * (Ub - a))) / hb) _ 0 :=
    ((((((hasDerivAt_id' _).const_add Ub).const_mul (2 * mb)).sqrt (by positivity)).fun_sub ((((hasDerivAt_id' _).const_sub Ub).const_mul (2 * mb)).sqrt (by positivity))).const_mul (2 * d)).div_const hb
  rw [hder.deriv]
  grind

/-- At fixed b, the factor d²/(d + b) has the local exponent 1 + b/(d + b) in the thickness d, that is, d times the derivative of its logarithm with respect to d. -/
theorem local_exponent_of_thickness_factor (d b : ℝ) (hd : 0 < d) (hb : 0 < b) :
    d * deriv (fun d ↦ log (d ^ 2 / (d + b))) d = 1 + b / (d + b) := by
  have hder : HasDerivAt (fun d ↦ log (d ^ 2 / (d + b))) _ d :=
    (((hasDerivAt_id' _).fun_pow 2).fun_div ((hasDerivAt_id' _).add_const b) (by positivity)).log (by positivity)
  rw [hder.deriv]
  field_simp
  ring

/-- With the stated charge sg on electrode 1, the difference between the barrier heights at electrode 2 and electrode 1 equals the change in electron energy across the film due to its field (sg − P)/(e0·eF). -/
theorem electrode_charge_satisfies_short_circuit_condition (P d eF e0 l1 l2 q W1 W2 sg : ℝ) (hP : 0 < P) (hd : 0 < d) (heF : 0 < eF) (he0 : 0 < e0)
    (hl1 : 0 < l1) (hl2 : 0 < l2) (hq : 0 < q) (hW1 : 0 < W1) (hW2 : 0 < W2)
    (esg : sg = (P * d + eF * e0 * (W2 - W1) / q) / (d + eF * (l1 + l2))) :
    W2 - W1 - q * sg * (l1 + l2) / e0 = q * (sg - P) * d / (e0 * eF) := by
  subst esg
  field_simp
  ring

/-- At zero polarisation, the mean of the two barrier ends plus the film's electron affinity equals (W1 + W2)/2 + (W2 − W1)/2 · eF·(l1 − l2)/(d + eF·(l1 + l2)). -/
theorem static_mean_barrier_plus_affinity (d eF e0 l1 l2 q W1 W2 sg0 : ℝ) (hd : 0 < d) (heF : 0 < eF) (he0 : 0 < e0) (hl1 : 0 < l1)
    (hl2 : 0 < l2) (hq : 0 < q) (hW1 : 0 < W1) (hW2 : 0 < W2)
    (esg0 : sg0 = (0 * d + eF * e0 * (W2 - W1) / q) / (d + eF * (l1 + l2))) :
    (W1 + q * sg0 * l1 / e0 + W2 - q * sg0 * l2 / e0) / 2 = (W1 + W2) / 2 + (W2 - W1) / 2 * eF * (l1 - l2) / (d + eF * (l1 + l2)) := by
  subst esg0
  field_simp
  ring

/-- At zero polarisation, half the difference between the barrier heights at electrode 2 and electrode 1 equals (W2 − W1)/2 · d/(d + eF·(l1 + l2)). -/
theorem static_barrier_half_tilt (d eF e0 l1 l2 q W1 W2 sg0 : ℝ) (hd : 0 < d) (heF : 0 < eF) (he0 : 0 < e0) (hl1 : 0 < l1)
    (hl2 : 0 < l2) (hq : 0 < q) (hW1 : 0 < W1) (hW2 : 0 < W2)
    (esg0 : sg0 = (0 * d + eF * e0 * (W2 - W1) / q) / (d + eF * (l1 + l2))) :
    (W2 - q * sg0 * l2 / e0 - W1 - q * sg0 * l1 / e0) / 2 = (W2 - W1) / 2 * d / (d + eF * (l1 + l2)) := by
  subst esg0
  field_simp
  ring

end ScreeningBarrierShapeAndTunnellingExponent
